import Mathlib

/-!
# Elastic field and free energy per added atom of a circular Frank loop

A circular extrinsic Frank loop lies in the plane z = 0 of an infinite isotropic linear elastic crystal without applied stress. For one Fourier component of the opening, with wave number k along x, the displacement in the upper half-space (z > 0), divided by its amplitude, is u_x = (kz − 1 + 2nu) e^(−kz) sin kx, u_z = (kz + 2 − 2nu) e^(−kz) cos kx. Its divergence is dil, and nu is the Poisson ratio.

The loop has radius Rs, much larger than its core width. Further, mu is the shear modulus, bs the thickness of the inserted layer (the Burgers vector length), gs the fault free energy per area and Os the volume per atom. The length rs carries core width and core energy, defined by the line free energy mu bs² Rs/(2(1 − nu)) · [ln(4Rs/rs) − 1].
-/

open Real

namespace ElasticFieldAndFreeEnergyPer

/-- The divergence of the displacement field, per unit amplitude, is −2(1 − 2nu) k e^(−kz) cos kx. -/
theorem divergence_of_displacement_field (x z k nu dil : ℝ) (hx : 0 < x) (hz : 0 < z) (hk : 0 < k) (hnu : 0 < nu)
    (edil : dil = deriv (fun x ↦ (k * z - 1 + 2 * nu) * exp ((-k) * z) * sin (k * x)) x + deriv (fun z ↦ (k * z + 2 - 2 * nu) * exp ((-k) * z) * cos (k * x)) z) :
    dil = (-2) * (1 - 2 * nu) * k * exp ((-k) * z) * cos (k * x) := by
  subst edil
  have hder1 : HasDerivAt (fun x ↦ (k * z - 1 + 2 * nu) * exp ((-k) * z) * sin (k * x)) _ x :=
    ((hasDerivAt_id' _).const_mul k).sin.const_mul ((k * z - 1 + 2 * nu) * exp ((-k) * z))
  have hder2 : HasDerivAt (fun z ↦ (k * z + 2 - 2 * nu) * exp ((-k) * z) * cos (k * x)) _ z :=
    (((((hasDerivAt_id' _).const_mul k).add_const 2).sub_const (2 * nu)).fun_mul ((hasDerivAt_id' _).const_mul (-k)).exp).mul_const (cos (k * x))
  rw [hder1.deriv, hder2.deriv]
  ring

/-- The shear strain ∂u_x/∂z + ∂u_z/∂x of the displacement field is zero at z = 0. -/
theorem shear_strain_vanishes_on_loop_plane (x k nu : ℝ) (hx : 0 < x) (hk : 0 < k) (hnu : 0 < nu) :
    deriv (fun z ↦ (k * z - 1 + 2 * nu) * exp ((-k) * z) * sin (k * x)) 0 + deriv (fun x ↦ (k * 0 + 2 - 2 * nu) * exp ((-k) * 0) * cos (k * x)) x = 0 := by
  have hder1 : HasDerivAt (fun z ↦ (k * z - 1 + 2 * nu) * exp ((-k) * z) * sin (k * x)) _ 0 :=
    (((((hasDerivAt_id' _).const_mul k).sub_const 1).add_const (2 * nu)).fun_mul ((hasDerivAt_id' _).const_mul (-k)).exp).mul_const (sin (k * x))
  have hder2 : HasDerivAt (fun x ↦ (k * 0 + 2 - 2 * nu) * exp ((-k) * 0) * cos (k * x)) _ x :=
    ((hasDerivAt_id' _).const_mul k).cos.const_mul ((k * 0 + 2 - 2 * nu) * exp ((-k) * 0))
  rw [hder1.deriv, hder2.deriv]
  ring

/-- The radius derivative of the loop's free energy (fault plus line), divided by the radius derivative of the number of inserted atoms, equals the loop area per atom, Os/bs, times the sum of gs and the line term mu bs² ln(4Rs/rs)/(4π(1 − nu)Rs). -/
theorem loop_free_energy_per_added_atom (nu mu Rs bs rs gs Os : ℝ) (hnu : 0 < nu) (hmu : 0 < mu) (hRs : 0 < Rs) (hbs : 0 < bs)
    (hrs : 0 < rs) (hgs : 0 < gs) (hOs : 0 < Os)
    (hne : deriv (fun Rs ↦ π * Rs ^ 2 * bs / Os) Rs ≠ 0) (hne1 : 2 * (1 - nu) ≠ 0)
    (hne2 : 4 * π * (1 - nu) * Rs ≠ 0) :
    deriv (fun Rs ↦ π * Rs ^ 2 * gs + mu * bs ^ 2 * Rs / (2 * (1 - nu)) * (log (4 * Rs / rs) - 1)) Rs / deriv (fun Rs ↦ π * Rs ^ 2 * bs / Os) Rs = Os / bs * (gs + mu * bs ^ 2 * log (4 * Rs / rs) / (4 * π * (1 - nu) * Rs)) := by
  have hder1 : HasDerivAt (fun Rs ↦ π * Rs ^ 2 * gs + mu * bs ^ 2 * Rs / (2 * (1 - nu)) * (log (4 * Rs / rs) - 1)) _ Rs :=
    ((((hasDerivAt_id' _).fun_pow 2).const_mul π).mul_const gs).fun_add ((((hasDerivAt_id' _).const_mul (mu * bs ^ 2)).div_const (2 * (1 - nu))).fun_mul (((((hasDerivAt_id' _).const_mul 4).div_const rs).log (by positivity)).sub_const 1))
  have hder2 : HasDerivAt (fun Rs ↦ π * Rs ^ 2 * bs / Os) _ Rs :=
    ((((hasDerivAt_id' _).fun_pow 2).const_mul π).mul_const bs).div_const Os
  rw [hder1.deriv, hder2.deriv]
  field_simp
  ring

/-- The derivative of ln(4Rs/rs)/Rs, the radius-dependent factor of the line term, with respect to the loop radius Rs is [1 − ln(4Rs/rs)]/Rs². -/
theorem radius_derivative_of_line_term_factor (Rs rs : ℝ) (hRs : 0 < Rs) (hrs : 0 < rs) :
    deriv (fun Rs ↦ log (4 * Rs / rs) / Rs) Rs = (1 - log (4 * Rs / rs)) / Rs ^ 2 := by
  have hder : HasDerivAt (fun Rs ↦ log (4 * Rs / rs) / Rs) _ Rs :=
    ((((hasDerivAt_id' _).const_mul 4).div_const rs).log (by positivity)).fun_div (hasDerivAt_id' _) (by positivity)
  rw [hder.deriv]
  field_simp

end ElasticFieldAndFreeEnergyPer
